import Mathlib

/-!
# Carbon dimer formation at an oxidising SiC interface

Carbon monomers of areal density C enter a uniform interface layer at a constant rate G, are lost singly at rate k₁C, and form stable dimers at rate k₂C², with positive constants k₁ and k₂. Thus dC/dt = G − k₁C − 2k₂C². The steady density is Cₛ and the steady dimer production is R = k₂Cₛ².

In the theorems, z = 2k₂Cₛ/k₁ is the reduced steady density and g = 2k₂G/k₁² is the reduced supply. The steady balance reads g = z + z², so z = (√(1 + 4g) − 1)/2. The yield et = 2R/G = z/(1 + z) is the fraction of supplied carbon ending in dimers, and tau = k₁t is the reduced time. For an initially empty layer, the reduced density 2k₂C/k₁ is y = z(1 − exp(−s·tau))/(1 + et·exp(−s·tau)), where s = 1 + 2z.
-/

open Real

namespace CarbonDimerFormationAtAnOxidising

/-- For a positive reduced steady density z, the yield z/(1 + z) divided by the square of one minus the yield equals z + z², the reduced supply. -/
theorem yield_over_squared_complement_eq_reduced_supply (z : ℝ) (hz : 0 < z) (hne : (1 - z / (1 + z)) ^ 2 ≠ 0) :
    z / (1 + z) / (1 - z / (1 + z)) ^ 2 = z + z ^ 2 := by
  field_simp
  ring

/-- The reduced supply, written as et/(1 − et)² in terms of the yield, has the derivative (1 + et)/(1 − et)³ with respect to et, for positive et ≠ 1. -/
theorem deriv_reduced_supply_wrt_yield (et : ℝ) (het : 0 < et) (hne : (1 - et) ^ 2 ≠ 0) (hne1 : (1 - et) ^ 3 ≠ 0) :
    deriv (fun et ↦ et / (1 - et) ^ 2) et = (1 + et) / (1 - et) ^ 3 := by
  have hder : HasDerivAt (fun et ↦ et / (1 - et) ^ 2) _ et :=
    (hasDerivAt_id' _).fun_div (((hasDerivAt_id' _).const_sub 1).fun_pow 2) hne
  rw [hder.deriv]
  grind

/-- For a positive reduced supply g, the quantity ((√(1 + 4g) − 1)/(2g))² equals 4/(1 + √(1 + 4g))². This quantity is (z/g)², the ratio of the steady dimer production to the quadratic law k₂G²/k₁². -/
theorem ratio_of_production_to_quadratic_law (g : ℝ) (hg : 0 < g) :
    ((√(1 + 4 * g) - 1) / (2 * g)) ^ 2 = 4 / (1 + √(1 + 4 * g)) ^ 2 := by
  grind

/-- For positive z and tau, the derivative of z·tau + ln(1 + et·exp(−s·tau)) with respect to tau, where et = z/(1 + z) and s = 1 + 2z, equals the reduced monomer density y of an initially empty layer. -/
theorem antiderivative_of_density_in_initially_empty_layer (z tau : ℝ) (hz : 0 < z) (htau : 0 < tau) :
    deriv (fun tau ↦ z * tau + log (1 + z / (1 + z) * exp ((-(1 + 2 * z)) * tau))) tau = z * (1 - exp ((-(1 + 2 * z)) * tau)) / (1 + z / (1 + z) * exp ((-(1 + 2 * z)) * tau)) := by
  have hder : HasDerivAt (fun tau ↦ z * tau + log (1 + z / (1 + z) * exp ((-(1 + 2 * z)) * tau))) _ tau :=
    ((hasDerivAt_id' _).const_mul z).fun_add (((((hasDerivAt_id' _).const_mul (-(1 + 2 * z))).exp.const_mul (z / (1 + z))).const_add 1).log (by positivity))
  rw [hder.deriv]
  field_simp
  ring

end CarbonDimerFormationAtAnOxidising
